import Mathlib

/-!
# Series resistance in capacitance–voltage measurements of a Schottky contact

A Schottky contact on a uniformly doped n-type semiconductor is modelled as a junction capacitance cj, without leakage, in series with a constant resistance rs. At angular frequency w, a parallel-mode bridge reads capacitance cm = cj/(1 + θ) and conductance gm = w²·rs·cj²/(1 + θ), where θ = w²·rs²·cj². These readings are taken as premises.

The depletion law uu = 1/cj² = ss·(v0 + rb) is also assumed. Here rb is the reverse bias (minus the applied voltage), v0 is the built-in voltage minus kT/q, and ss = 2/(qεNA²) is the slope of uu against rb, with thermal energy kT, elementary charge q, permittivity ε, donor density N and contact area A. With bb = w²·rs², θ equals bb/uu and the measured plot is 1/cm² = uu + 2·bb + bb²/uu. All these quantities are positive.
-/

open Real

namespace SeriesResistanceInCapacitanceVoltageMeasurements

/-- The derivative of the measured 1/cm² with respect to the reverse bias rb, divided by the slope ss without series resistance, equals 1 − θ², where θ = bb/uu. -/
theorem measured_slope_ratio_eq_one_sub_theta_sq (v0 rb bb ss uu : ℝ) (hv0 : 0 < v0) (hrb : 0 < rb) (hbb : 0 < bb) (hss : 0 < ss)
    (euu : uu = ss * (v0 + rb)) :
    deriv (fun rb ↦ ss * (v0 + rb) + 2 * bb + bb ^ 2 / (ss * (v0 + rb))) rb / ss = 1 - (bb / uu) ^ 2 := by
  subst euu
  have hder : HasDerivAt (fun rb ↦ ss * (v0 + rb) + 2 * bb + bb ^ 2 / (ss * (v0 + rb))) _ rb :=
    ((((hasDerivAt_id' _).const_add v0).const_mul ss).add_const (2 * bb)).fun_add ((hasDerivAt_const _ (bb ^ 2)).fun_div (((hasDerivAt_id' _).const_add v0).const_mul ss) (by positivity))
  rw [hder.deriv]
  field_simp
  ring

/-- The series resistance follows exactly from the parallel-mode conductance and capacitance as rs = gm/(gm² + w²·cm²). -/
theorem series_resistance_from_bridge_readings (w rs cj cm gm : ℝ) (hw : 0 < w) (hrs : 0 < rs) (hcj : 0 < cj)
    (ecm : cm = cj / (1 + w ^ 2 * rs ^ 2 * cj ^ 2))
    (egm : gm = w ^ 2 * rs * cj ^ 2 / (1 + w ^ 2 * rs ^ 2 * cj ^ 2)) :
    gm / (gm ^ 2 + w ^ 2 * cm ^ 2) = rs := by
  subst egm ecm
  field_simp
  ring

/-- The junction capacitance follows exactly from the parallel-mode conductance and capacitance as cj = (gm² + w²·cm²)/(w²·cm). -/
theorem junction_capacitance_from_bridge_readings (w rs cj cm gm : ℝ) (hw : 0 < w) (hrs : 0 < rs) (hcj : 0 < cj)
    (ecm : cm = cj / (1 + w ^ 2 * rs ^ 2 * cj ^ 2))
    (egm : gm = w ^ 2 * rs * cj ^ 2 / (1 + w ^ 2 * rs ^ 2 * cj ^ 2)) :
    (gm ^ 2 + w ^ 2 * cm ^ 2) / (w ^ 2 * cm) = cj := by
  subst egm ecm
  field_simp
  ring

end SeriesResistanceInCapacitanceVoltageMeasurements
